import Mathlib

/-!
# Long-time temperature profile of a wafer heated at its faces

A wafer of thickness d has constant thermal conductivity k and constant volumetric heat capacity C. From a uniform initial temperature, its front face absorbs a constant heat flux q (power per area), while its back face is insulated. The depth x runs from 0 at the front to d at the back, and t is the time since heating began. Once the initial transient has died out, the temperature rise is q·t/(C·d) + u(x), with u(x) = q·(d − x)²/(2·k·d) − q·d/(6·k). The first term is the mean rise over the thickness, and u(x) is the deviation from it. If the same total flux q is split equally between the two faces, the deviation becomes (u(x) + u(d − x))/2.
-/

open Real

namespace LongTimeTemperatureProfileOfA

/-- For the long-time profile under front heating, the conductive heat flux into the wafer at the front face, −k times the depth derivative of the temperature rise, equals the absorbed flux q. -/
theorem front_face_flux_eq_absorbed_flux (q d k C t : ℝ) (hq : 0 < q) (hd : 0 < d) (hk : 0 < k) (hC : 0 < C) (ht : 0 < t) :
    (-k) * deriv (fun x ↦ q * t / (C * d) + (q * (d - x) ^ 2 / (2 * k * d) - q * d / (6 * k))) 0 = q := by
  have hder : HasDerivAt (fun x ↦ q * t / (C * d) + (q * (d - x) ^ 2 / (2 * k * d) - q * d / (6 * k))) _ 0 :=
    ((((((hasDerivAt_id' _).const_sub d).fun_pow 2).const_mul q).div_const (2 * k * d)).sub_const (q * d / (6 * k))).const_add (q * t / (C * d))
  rw [hder.deriv]
  field_simp
  ring

/-- For the long-time profile under front heating, the temperature gradient at the back face is zero, as the insulation requires. -/
theorem back_face_gradient_eq_zero (q d k C t : ℝ) (hq : 0 < q) (hd : 0 < d) (hk : 0 < k) (hC : 0 < C) (ht : 0 < t) :
    deriv (fun x ↦ q * t / (C * d) + (q * (d - x) ^ 2 / (2 * k * d) - q * d / (6 * k))) d = 0 := by
  have hder : HasDerivAt (fun x ↦ q * t / (C * d) + (q * (d - x) ^ 2 / (2 * k * d) - q * d / (6 * k))) _ d :=
    ((((((hasDerivAt_id' _).const_sub d).fun_pow 2).const_mul q).div_const (2 * k * d)).sub_const (q * d / (6 * k))).const_add (q * t / (C * d))
  rw [hder.deriv]
  ring

/-- Under front heating, the long-time profile puts the front face q·d/(3·k) above the mean temperature. -/
theorem front_face_excess_over_mean (q d k : ℝ) (hq : 0 < q) (hd : 0 < d) (hk : 0 < k) :
    q * (d - 0) ^ 2 / (2 * k * d) - q * d / (6 * k) = q * d / (3 * k) := by
  field_simp
  ring

/-- Under front heating, the long-time profile puts the back face q·d/(6·k) below the mean temperature. -/
theorem back_face_deviation_from_mean (q d k : ℝ) (hq : 0 < q) (hd : 0 < d) (hk : 0 < k) :
    q * (d - d) ^ 2 / (2 * k * d) - q * d / (6 * k) = (-q) * d / (6 * k) := by
  ring

/-- Under front heating, the front face is hotter than the back face by q·d/(2·k) in the long-time profile. -/
theorem front_to_back_temperature_difference (q d k : ℝ) (hq : 0 < q) (hd : 0 < d) (hk : 0 < k) :
    q * (d - 0) ^ 2 / (2 * k * d) - q * d / (6 * k) - (q * (d - d) ^ 2 / (2 * k * d) - q * d / (6 * k)) = q * d / (2 * k) := by
  field_simp
  ring

/-- With the flux split equally between the two faces, the long-time profile puts the face at x = 0 above the mean temperature by q·d/(12·k), where q is the total flux. -/
theorem split_heating_face_excess_over_mean (q d k : ℝ) (hq : 0 < q) (hd : 0 < d) (hk : 0 < k) :
    (q * (d - 0) ^ 2 / (2 * k * d) - q * d / (6 * k) + (q * (d - (d - 0)) ^ 2 / (2 * k * d) - q * d / (6 * k))) / 2 = q * d / (12 * k) := by
  field_simp
  ring

/-- With the flux split equally between the two faces, the face at x = 0 is hotter than the midplane by q·d/(8·k) in the long-time profile, where q is the total flux. -/
theorem split_heating_face_to_middle_difference (q d k : ℝ) (hq : 0 < q) (hd : 0 < d) (hk : 0 < k) :
    (q * (d - 0) ^ 2 / (2 * k * d) - q * d / (6 * k) + (q * (d - (d - 0)) ^ 2 / (2 * k * d) - q * d / (6 * k))) / 2 - (q * (d - d / 2) ^ 2 / (2 * k * d) - q * d / (6 * k) + (q * (d - (d - d / 2)) ^ 2 / (2 * k * d) - q * d / (6 * k))) / 2 = q * d / (8 * k) := by
  field_simp
  ring

end LongTimeTemperatureProfileOfA
